import Mathlib

/-!
# Quadrupolar relaxation of a spin 3/2: coupling of the rank 1 and rank 3 multipoles

A spin 3/2 relaxes through an isotropically fluctuating electric field gradient (Redfield approximation, high temperature). The rates Wₙ are proportional to the spectral densities at n times the Larmor frequency ω₀; w1 and w2 are W₁ and W₂. Longitudinal relaxation has the two rates 2W₁ and 2W₂, whose ratio W₁/W₂ is rr. After time t, an initial unit rank 1 multipole of coherence order zero has rank 1 amplitude ff and rank 3 amplitude hh.

For an exponential correlation function with correlation time τ, xs is x = ω₀τ, taken positive, and Wₙ = W₀/(1 + n²x²). The satellite and central lines decay at rates Rs = W₀ + W₁ and Rc = W₁ + W₂, with frequency shifts δs = xW₁ and δc = 2xW₂ − xW₁. These expressions are taken as given.
-/

open Real

namespace QuadrupolarRelaxationOfASpinCoupling

/-- The rank 1 amplitude f = (1/5) exp(−2W₁t) + (4/5) exp(−2W₂t) satisfies df/dt = −(1/5)(2W₁ + 8W₂) f − (4/5)(W₁ − W₂) h, where h = (2/5)[exp(−2W₁t) − exp(−2W₂t)] is the rank 3 amplitude. -/
theorem rank_one_amplitude_satisfies_rate_equation (w1 w2 t ff hh : ℝ) (hw1 : 0 < w1) (hw2 : 0 < w2) (ht : 0 < t)
    (eff : ff = exp ((-2) * w1 * t) / 5 + 4 * exp ((-2) * w2 * t) / 5)
    (ehh : hh = 2 / 5 * (exp ((-2) * w1 * t) - exp ((-2) * w2 * t))) :
    deriv (fun t ↦ exp ((-2) * w1 * t) / 5 + 4 * exp ((-2) * w2 * t) / 5) t = (-(2 * w1 + 8 * w2)) / 5 * ff - 4 / 5 * (w1 - w2) * hh := by
  subst ehh eff
  have hder : HasDerivAt (fun t ↦ exp ((-2) * w1 * t) / 5 + 4 * exp ((-2) * w2 * t) / 5) _ t :=
    (((hasDerivAt_id' _).const_mul ((-2) * w1)).exp.div_const 5).fun_add ((((hasDerivAt_id' _).const_mul ((-2) * w2)).exp.const_mul 4).div_const 5)
  rw [hder.deriv]
  ring

/-- The rank 3 amplitude h = (2/5)[exp(−2W₁t) − exp(−2W₂t)] satisfies dh/dt = −(4/5)(W₁ − W₂) f − (1/5)(8W₁ + 2W₂) h, where f = (1/5) exp(−2W₁t) + (4/5) exp(−2W₂t) is the rank 1 amplitude. -/
theorem rank_three_amplitude_satisfies_rate_equation (w1 w2 t ff hh : ℝ) (hw1 : 0 < w1) (hw2 : 0 < w2) (ht : 0 < t)
    (eff : ff = exp ((-2) * w1 * t) / 5 + 4 * exp ((-2) * w2 * t) / 5)
    (ehh : hh = 2 / 5 * (exp ((-2) * w1 * t) - exp ((-2) * w2 * t))) :
    deriv (fun t ↦ 2 / 5 * (exp ((-2) * w1 * t) - exp ((-2) * w2 * t))) t = (-4) / 5 * (w1 - w2) * ff - (8 * w1 + 2 * w2) / 5 * hh := by
  subst ehh eff
  have hder : HasDerivAt (fun t ↦ 2 / 5 * (exp ((-2) * w1 * t) - exp ((-2) * w2 * t))) _ t :=
    (((hasDerivAt_id' _).const_mul ((-2) * w1)).exp.fun_sub ((hasDerivAt_id' _).const_mul ((-2) * w2)).exp).const_mul (2 / 5)
  rw [hder.deriv]
  ring

/-- For exponential correlation, the rate difference (W₁ − W₂)/W₀ = 1/(1 + x²) − 1/(1 + 4x²) equals 3x²/[(1 + x²)(1 + 4x²)]. -/
theorem w1_sub_w2_relative_to_w0 (xs : ℝ) (hxs : 0 < xs) :
    1 / (1 + xs ^ 2) - 1 / (1 + 4 * xs ^ 2) = 3 * xs ^ 2 / ((1 + xs ^ 2) * (1 + 4 * xs ^ 2)) := by
  field_simp
  ring

/-- For exponential correlation, the difference of the satellite and central decay rates in units of W₀, (Rs − Rc)/W₀ = 1 − 1/(1 + 4x²), equals 4x²/(1 + 4x²). -/
theorem satellite_central_decay_rate_difference (xs : ℝ) (hxs : 0 < xs) :
    1 - 1 / (1 + 4 * xs ^ 2) = 4 * xs ^ 2 / (1 + 4 * xs ^ 2) := by
  field_simp
  ring

/-- For exponential correlation, the difference of the satellite and central frequency shifts in units of W₀, (δs − δc)/W₀ = 2x/(1 + x²) − 2x/(1 + 4x²), equals 6x³/[(1 + x²)(1 + 4x²)]. -/
theorem satellite_central_shift_difference (xs : ℝ) (hxs : 0 < xs) :
    2 * xs / (1 + xs ^ 2) - 2 * xs / (1 + 4 * xs ^ 2) = 6 * xs ^ 3 / ((1 + xs ^ 2) * (1 + 4 * xs ^ 2)) := by
  field_simp
  ring

/-- If the ratio of the longitudinal rates is r = (1 + 4x²)/(1 + x²), with r ≠ 4, then x² = (ω₀τ)² equals (r − 1)/(4 − r). -/
theorem omega_tau_squared_from_longitudinal_rate_ratio (xs rr : ℝ) (hxs : 0 < xs) (hne : 4 - rr ≠ 0)
    (err : rr = (1 + 4 * xs ^ 2) / (1 + xs ^ 2)) :
    (rr - 1) / (4 - rr) = xs ^ 2 := by
  subst err
  field_simp
  ring

end QuadrupolarRelaxationOfASpinCoupling
